import Mathlib

/-!
# Bounds on the sheet resistance of a plate pierced by insulating pillars

A two-dimensional ohmic plate with metal sheet resistance Rₛ has periodic insulating holes of area fraction f; its effective sheet resistance is R. χ is 1 in holes, 0 in metal. Dirichlet's principle with trial potentials −xᵢ−2s∂ᵢψ, where ψ is periodic, ∇²ψ=χ−f and s is free, gives Rₛ·tr(G)≤Q for the effective sheet conductance tensor G. For isotropic patterns, R/Rₛ is at least Lf=(1+f)/(1−f).

For round holes of diameter d on a hexagonal or square lattice of pitch p>d, cc=(d/p)², and a=d/p is the hole radius in units of p/2. Thomson's principle bounds R/Rₛ above by U, using a trial current of unit mean: ∇u in each annulus a≤r≤1, uniform elsewhere. Here r is the distance from the hole's centre in units of p/2, and th is the angle from the mean current.
-/

open Real

namespace BoundsOnTheSheetResistanceOf

/-- The cell average of (χ − f)², written as the hole contribution f(1 − f)² plus the metal contribution (1 − f)f², equals f(1 − f). -/
theorem mean_square_of_centred_hole_indicator (f : ℝ) (hf : 0 < f) :
    f * (1 - f) ^ 2 + (1 - f) * f ^ 2 = f * (1 - f) := by
  ring

/-- The trial bound Q = 2(1 − f)(1 − sf)² + 4s²f(1 − f)/2 factors as 2(1 − f)[(1 − sf)² + s²f]. -/
theorem trial_trace_bound_factored (f s Q : ℝ) (hf : 0 < f) (hs : 0 < s)
    (eQ : Q = 2 * (1 - f) * (1 - s * f) ^ 2 + 4 * s ^ 2 * f * (1 - f) / 2) :
    Q = 2 * (1 - f) * ((1 - s * f) ^ 2 + s ^ 2 * f) := by
  subst eQ
  ring

/-- The derivative of the trial bound Q with respect to s vanishes at s = 1/(1 + f). -/
theorem trial_trace_bound_stationary (f : ℝ) (hf : 0 < f) :
    deriv (fun s ↦ 2 * (1 - f) * (1 - s * f) ^ 2 + 4 * s ^ 2 * f * (1 - f) / 2) (1 / (1 + f)) + 1 = 1 := by
  have hder : HasDerivAt (fun s ↦ 2 * (1 - f) * (1 - s * f) ^ 2 + 4 * s ^ 2 * f * (1 - f) / 2) _ (1 / (1 + f)) :=
    (((((hasDerivAt_id' _).mul_const f).const_sub 1).fun_pow 2).const_mul (2 * (1 - f))).fun_add ((((((hasDerivAt_id' _).fun_pow 2).const_mul 4).mul_const f).mul_const (1 - f)).div_const 2)
  rw [hder.deriv]
  field_simp
  ring

/-- At s = 1/(1 + f), the trial bound Q equals 2(1 − f)/(1 + f). -/
theorem trial_trace_bound_at_stationary_point (f : ℝ) (hf : 0 < f) :
    2 * (1 - f) * (1 - 1 / (1 + f) * f) ^ 2 + 4 * (1 / (1 + f)) ^ 2 * f * (1 - f) / 2 = 2 * (1 - f) / (1 + f) := by
  field_simp
  ring

/-- At s = 1/(1 + f), the quantity 2/Q equals 1 + 2f/(1 − f), the Hashin–Shtrikman expression for the lower bound on R/Rₛ. -/
theorem two_over_trace_bound_eq_hashin_shtrikman_value (f : ℝ) (hf : 0 < f)
    (hne : 2 * (1 - f) * (1 - 1 / (1 + f) * f) ^ 2 + 4 * (1 / (1 + f)) ^ 2 * f * (1 - f) / 2 ≠ 0)
    (hne1 : 1 - f ≠ 0) :
    2 / (2 * (1 - f) * (1 - 1 / (1 + f) * f) ^ 2 + 4 * (1 / (1 + f)) ^ 2 * f * (1 - f) / 2) = 1 + 2 * f / (1 - f) := by
  field_simp
  ring

/-- The radial derivative of u = (r + a²/r) cos(th)/(1 − a²), which is the radial trial current, vanishes at the hole's edge r = a. -/
theorem radial_trial_current_vanishes_at_hole_edge (a th : ℝ) (ha : 0 < a) (hne : 1 - a ^ 2 ≠ 0) :
    deriv (fun r ↦ (r + a ^ 2 / r) * cos th / (1 - a ^ 2)) a + 1 = 1 := by
  have hder : HasDerivAt (fun r ↦ (r + a ^ 2 / r) * cos th / (1 - a ^ 2)) _ a :=
    (((hasDerivAt_id' _).fun_add ((hasDerivAt_const _ (a ^ 2)).fun_div (hasDerivAt_id' _) (by positivity))).mul_const (cos th)).div_const (1 - a ^ 2)
  rw [hder.deriv]
  field_simp
  ring

/-- At the outer edge r = 1 of the annulus, the radial derivative of u = (r + a²/r) cos(th)/(1 − a²) equals cos(th), the radial component of the uniform unit current. -/
theorem radial_trial_current_matches_uniform_current (a th : ℝ) (ha : 0 < a) (hne : 1 - a ^ 2 ≠ 0) :
    deriv (fun r ↦ (r + a ^ 2 / r) * cos th / (1 - a ^ 2)) 1 = cos th := by
  have hder : HasDerivAt (fun r ↦ (r + a ^ 2 / r) * cos th / (1 - a ^ 2)) _ 1 :=
    (((hasDerivAt_id' _).fun_add ((hasDerivAt_const _ (a ^ 2)).fun_div (hasDerivAt_id' _) (by positivity))).mul_const (cos th)).div_const (1 - a ^ 2)
  rw [hder.deriv]
  field_simp
  ring

/-- The expression for the upper bound U, the sum of 1 − f/cc from the region of uniform current and (f/cc)(1 + cc)/(1 − cc) from the annuli, equals 1 + 2f/(1 − cc). -/
theorem round_hole_upper_bound_simplified (f cc : ℝ) (hf : 0 < f) (hcc : 0 < cc) (hne : 1 - cc ≠ 0) :
    1 - f / cc + f / cc * (1 + cc) / (1 - cc) = 1 + 2 * f / (1 - cc) := by
  field_simp
  ring

/-- With U = 1 + 2f/(1 − cc), the relative gap U/Lf − 1 between the upper and lower bounds equals 2f(cc − f)/((1 − cc)(1 + f)). -/
theorem relative_gap_between_bounds (f cc Lf : ℝ) (hf : 0 < f) (hcc : 0 < cc) (hne : 1 - f ≠ 0) (hne1 : Lf ≠ 0)
    (hne2 : 1 - cc ≠ 0) (hne3 : (1 - cc) * (1 + f) ≠ 0) (eLf : Lf = (1 + f) / (1 - f)) :
    (1 + 2 * f / (1 - cc)) / Lf - 1 = 2 * f * (cc - f) / ((1 - cc) * (1 + f)) := by
  subst eLf
  field_simp
  ring

/-- The logarithmic slope of the lower bound with respect to the hole fraction, (f/Lf)·dLf/df, equals 2f/(1 − f²). -/
theorem logarithmic_slope_of_lower_bound (f Lf : ℝ) (hf : 0 < f) (hne : 1 - f ≠ 0) (hne1 : Lf ≠ 0) (hne2 : 1 - f ^ 2 ≠ 0)
    (eLf : Lf = (1 + f) / (1 - f)) :
    f * deriv (fun f ↦ (1 + f) / (1 - f)) f / Lf = 2 * f / (1 - f ^ 2) := by
  subst eLf
  have hder : HasDerivAt (fun f ↦ (1 + f) / (1 - f)) _ f :=
    ((hasDerivAt_id' _).const_add 1).fun_div ((hasDerivAt_id' _).const_sub 1) hne
  rw [hder.deriv]
  field_simp
  ring

/-- The isotropic lower bound Lf divided by 1 + f equals 1/(1 − f), the resistance factor along straight parallel insulating walls of the same area fraction. -/
theorem lower_bound_over_one_plus_f_eq_wall_factor (f Lf : ℝ) (hf : 0 < f) (hne : 1 - f ≠ 0) (eLf : Lf = (1 + f) / (1 - f)) :
    Lf / (1 + f) = 1 / (1 - f) := by
  subst eLf
  field_simp

end BoundsOnTheSheetResistanceOf
